import Mathlib

/-!
# Work-biased path sampling of free-energy differences: algebra and calculus steps

A system starting in canonical equilibrium is driven at inverse temperature β; its work W obeys Jarzynski's equality. The free-energy difference ΔF is estimated from N independent paths sampled with an extra weight ψ, the umbrella. With w = β(W−ΔF) and uu = exp(−w), N times the asymptotic variance of the estimate of βΔF is V = ⟨ψ⟩⟨(uu−1)²/ψ⟩, using unbiased averages.

One umbrella is 1+cc·uu, where cc = exp(β(ΔFₜ−ΔF)) for a trial value ΔFₜ.

For Gaussian work, w has variance ss, mean ss/2 and density p(w) ∝ exp(−(w−ss/2)²/(2·ss)). The umbrella exp(−aβW), with real parameter a, then gives V(a) = exp(ss·(1−a)²) − 2·exp(−ss·a·(1−a)) + exp(ss·a²), taken as given here.

As an example, a harmonic trap moving at constant speed vv drags an overdamped bead; t is time and tr is the relaxation time, friction coefficient divided by trap stiffness.
-/

open Real

namespace WorkBiasedPathSamplingOfFree

/-- For the umbrella 1 + cc·uu with positive uu and cc, the quantity (uu − 1)²/(1 + cc·uu) averaged in the variance equals 1 + uu/cc minus (1 + cc)²/cc times uu/(1 + cc·uu). -/
theorem trial_umbrella_variance_integrand_decomposition (uu cc : ℝ) (huu : 0 < uu) (hcc : 0 < cc) :
    (uu - 1) ^ 2 / (1 + cc * uu) = 1 + uu / cc - (1 + cc) ^ 2 / cc * uu / (1 + cc * uu) := by
  field_simp
  ring

/-- Adding −a·w to the exponent of the Gaussian work density at w gives the exponent of that density at w + a·ss plus the constant ss·a·(a − 1)/2. -/
theorem tilted_gaussian_exponent_complete_square (w a ss : ℝ) (hss : 0 < ss) :
    (-a) * w - (w - ss / 2) ^ 2 / (2 * ss) = ss * a * (a - 1) / 2 - (w + a * ss - ss / 2) ^ 2 / (2 * ss) := by
  field_simp
  ring

/-- At a = 1, that is for the umbrella exp(−βW), the Gaussian-work variance expression V(a) equals exp(ss) − 1. -/
theorem exponential_umbrella_variance_at_one (ss : ℝ) (hss : 0 < ss) :
    exp (ss * (1 - 1) ^ 2) - 2 * exp ((-ss) * 1 * (1 - 1)) + exp (ss * 1 ^ 2) = exp ss - 1 := by
  simp
  ring

/-- At a = 1/2, that is for the umbrella exp(−βW/2), the Gaussian-work variance expression V(a) equals 4·sinh(ss/4). -/
theorem exponential_umbrella_variance_at_half (ss : ℝ) (hss : 0 < ss) :
    exp (ss * (1 - 1 / 2) ^ 2) - 2 * exp ((-ss) * (1 / 2) * (1 - 1 / 2)) + exp (ss * (1 / 2) ^ 2) = 4 * sinh (ss / 4) := by
  simp only [Real.sinh_eq, Real.cosh_eq, Real.tanh_eq_sinh_div_cosh]
  field_simp
  ring

/-- Adding −w to the exponent of the Gaussian work density at w gives its exponent at −w. This is the relation exp(−w)·p(w) = p(−w) at the level of exponents. -/
theorem gaussian_work_exponent_reflection (w ss : ℝ) (hss : 0 < ss) :
    (-w) - (w - ss / 2) ^ 2 / (2 * ss) = (-((-w) - ss / 2) ^ 2) / (2 * ss) := by
  field_simp
  ring

/-- The expression −vv·tr·(1 − exp(−t/tr)) for the bead's mean displacement from the trap centre has the time derivative vv·(1 − exp(−t/tr)) − vv, which is −1/tr times that displacement, minus vv. -/
theorem mean_bead_displacement_satisfies_relaxation_equation (t tr vv : ℝ) (ht : 0 < t) (htr : 0 < tr) (hvv : 0 < vv) :
    deriv (fun t ↦ (-vv) * tr * (1 - exp ((-t) / tr))) t = vv * (1 - exp ((-t) / tr)) - vv := by
  have hder : HasDerivAt (fun t ↦ (-vv) * tr * (1 - exp ((-t) / tr))) _ t :=
    (((hasDerivAt_id' _).fun_neg.div_const tr).exp.const_sub 1).const_mul ((-vv) * tr)
  rw [hder.deriv]
  field_simp
  ring

end WorkBiasedPathSamplingOfFree
